import Mathlib

/-!
# Strain splitting and light-hole character at the valence-band top of a (001) layer

A diamond-type semiconductor layer on (001) has in-plane strain e1 along both x and y, and normal strain e3. Without spin, its unstrained valence-band top is a degenerate triplet X, Y, Z. Strain acts to first order within this triplet: the energy of each function changes by lp times the strain along its own axis plus mq times the sum of the other two strains. The mean shift of the triplet is (lp + 2mq)/3 · (2e1 + e3).

Spin-orbit coupling, unchanged by strain, splits the unstrained top by D. With Q = (lp − mq)/3 · (e3 − e1), Ep is the light-hole edge and Em the split-off edge, measured from the unstrained top moved by the mean shift; sq is the square root in both. In the same energy scale, 2Q − D/3 is the expectation value of the energy in the state Z with definite spin, which is a mixture of these two levels.
-/

open Real

namespace StrainSplittingAndLightHoleCharacter

/-- Relative to the mean shift of the triplet, strain moves the Z level by 2(lp − mq)/3 times the difference between normal and in-plane strain. -/
theorem z_level_shift_relative_to_mean (e1 e3 lp mq : ℝ) :
    lp * e3 + 2 * mq * e1 - (lp + 2 * mq) / 3 * (2 * e1 + e3) = 2 * (lp - mq) / 3 * (e3 - e1) := by
  ring

/-- Relative to the mean shift of the triplet, strain moves the X and Y levels by −(lp − mq)/3 times the difference between normal and in-plane strain. -/
theorem xy_level_shift_relative_to_mean (e1 e3 lp mq : ℝ) :
    lp * e1 + mq * (e1 + e3) - (lp + 2 * mq) / 3 * (2 * e1 + e3) = (-(lp - mq)) / 3 * (e3 - e1) := by
  ring

/-- The weight of Z in the light-hole state, written as the distance of 2Q − D/3 from the split-off edge divided by the distance between the two edges, equals 1/2 + (D + 9Q)/(6sq). -/
theorem z_weight_in_light_hole_state (Q D sq Em Ep : ℝ) (hD : 0 < D) (hne : Ep - Em ≠ 0) (hne1 : 6 * sq ≠ 0)
    (esq : sq = √(D ^ 2 + 2 * Q * D + 9 * Q ^ 2)) (eEm : Em = (Q - D - sq) / 2)
    (eEp : Ep = (Q - D + sq) / 2) :
    (2 * Q - D / 3 - Em) / (Ep - Em) = 1 / 2 + (D + 9 * Q) / (6 * sq) := by
  subst eEp eEm esq
  grind

end StrainSplittingAndLightHoleCharacter
